import Mathlib

/-!
# Elastic stress around an undersized spherical particle

A coherent spherical particle of radius rs, such as Co in Cu, sits in an infinite matrix. Elasticity is linear and isotropic. Without stress, the particle's radius is (1 − ds) times that of its hole. When the two are joined, the hole shrinks by the fraction es, a positive magnitude. At distance Rs from the centre, the radial displacement of the matrix is us = −es·rs³/Rs², with outward counted as positive. The matrix has shear modulus ms, and each normal stress in it is 2·ms times the strain in the same direction. sRR is the radial stress and sTT the hoop stress, with tension positive. The particle has bulk modulus Ks and carries a uniform tension of 3·Ks times the difference between ds and the hole's fractional shrinkage. eform is the value of that shrinkage given by the formula 3·Ks·ds/(3·Ks + 4·ms).
-/

open Real

namespace ElasticStressAroundAnUndersizedSpherical

/-- The derivative of Rs² times the radial displacement with respect to Rs is zero in the matrix. The displacement field therefore has zero divergence. -/
theorem matrix_displacement_divergence_free (rs Rs es : ℝ) (hrs : 0 < rs) (hRs : 0 < Rs) (hes : 0 < es) :
    deriv (fun Rs ↦ Rs ^ 2 * ((-es) * rs ^ 3 / Rs ^ 2)) Rs = 0 := by
  have hder : HasDerivAt (fun Rs ↦ Rs ^ 2 * ((-es) * rs ^ 3 / Rs ^ 2)) _ Rs :=
    ((hasDerivAt_id' _).fun_pow 2).fun_mul ((hasDerivAt_const _ ((-es) * rs ^ 3)).fun_div ((hasDerivAt_id' _).fun_pow 2) (by positivity))
  rw [hder.deriv]
  field_simp
  ring

/-- If the radial stress is 2·ms times the derivative of the radial displacement with respect to Rs, it equals 4·ms·es·rs³/Rs³. -/
theorem radial_stress_in_matrix (rs Rs es ms sRR : ℝ) (hrs : 0 < rs) (hRs : 0 < Rs) (hes : 0 < es) (hms : 0 < ms)
    (esRR : sRR = 2 * ms * deriv (fun Rs ↦ (-es) * rs ^ 3 / Rs ^ 2) Rs) :
    sRR = 4 * ms * es * rs ^ 3 / Rs ^ 3 := by
  subst esRR
  have hder : HasDerivAt (fun Rs ↦ (-es) * rs ^ 3 / Rs ^ 2) _ Rs :=
    (hasDerivAt_const _ ((-es) * rs ^ 3)).fun_div ((hasDerivAt_id' _).fun_pow 2) (by positivity)
  rw [hder.deriv]
  field_simp
  ring

/-- If the hoop stress is 2·ms times the radial displacement divided by Rs, it equals −2·ms·es·rs³/Rs³. -/
theorem hoop_stress_in_matrix (rs Rs es ms us sTT : ℝ) (hrs : 0 < rs) (hRs : 0 < Rs) (hes : 0 < es) (hms : 0 < ms)
    (eus : us = (-es) * rs ^ 3 / Rs ^ 2) (esTT : sTT = 2 * ms * us / Rs) :
    sTT = (-2) * ms * es * rs ^ 3 / Rs ^ 3 := by
  subst esTT eus
  ring

/-- Half the difference between the radial and hoop stresses of the matrix at the particle's surface is 3·ms·es. -/
theorem interface_shear_stress (rs es ms : ℝ) (hrs : 0 < rs) (hes : 0 < es) (hms : 0 < ms) :
    (2 * ms * deriv (fun Rs ↦ (-es) * rs ^ 3 / Rs ^ 2) rs - 2 * ms * ((-es) * rs ^ 3 / rs ^ 2) / rs) / 2 = 3 * ms * es := by
  have hder : HasDerivAt (fun Rs ↦ (-es) * rs ^ 3 / Rs ^ 2) _ rs :=
    (hasDerivAt_const _ ((-es) * rs ^ 3)).fun_div ((hasDerivAt_id' _).fun_pow 2) (by positivity)
  rw [hder.deriv]
  field_simp
  ring

/-- When the hole shrinks by the fraction eform = 3·Ks·ds/(3·Ks + 4·ms), the tension in the particle equals the radial stress 4·ms·eform of the matrix at the interface. -/
theorem constrained_strain_balances_radial_stress (ms Ks ds eform : ℝ) (hms : 0 < ms) (hKs : 0 < Ks) (hds : 0 < ds)
    (eeform : eform = 3 * Ks * ds / (3 * Ks + 4 * ms)) :
    3 * Ks * (ds - eform) = 4 * ms * eform := by
  subst eeform
  field_simp
  ring

end ElasticStressAroundAnUndersizedSpherical
